import Mathlib

/-!
# Drive and amplitude in a resonator with cubic stiffness

A piezoelectric bar resonator with a block at its free end obeys ẍ + 2Γẋ + ω₀²x + bx³ = F cos ωt, where x is the displacement of the block, b ≠ 0 and Γ > 0. For weak damping and a small frequency shift, close to resonance, only the fundamental oscillation with displacement amplitude a is kept. The steady state then satisfies p = y((D − y)² + 1).

Here y = 3|b|a²/(8ω₀Γ) is the magnitude of the amplitude-dependent frequency shift in units of Γ. D is the detuning in units of Γ, counted towards the shifted peak: (ω − ω₀)/Γ for b > 0 and (ω₀ − ω)/Γ for b < 0. The drive parameter p = 3|b|F²/(32ω₀³Γ³) appears in the theorems as the expression on the right-hand side of the steady-state equation.
-/

open Real

namespace DriveAndAmplitudeInAResonator

/-- At fixed detuning D > 0, the derivative of the drive parameter with respect to the frequency shift y is 3y² − 4Dy + D² + 1, for every y > 0. -/
theorem deriv_drive_wrt_shift_at_fixed_detuning (y D : ℝ) (hy : 0 < y) (hD : 0 < D) :
    deriv (fun y ↦ y * ((D - y) ^ 2 + 1)) y = 3 * y ^ 2 - 4 * D * y + D ^ 2 + 1 := by
  have hder : HasDerivAt (fun y ↦ y * ((D - y) ^ 2 + 1)) _ y :=
    (hasDerivAt_id' _).fun_mul ((((hasDerivAt_id' _).const_sub D).fun_pow 2).add_const 1)
  rw [hder.deriv]
  ring

/-- At the detuning D = √3, the drive parameter belonging to a frequency shift y > 0, minus 8/(3√3), equals the cube (y − 2/√3)³. -/
theorem drive_sub_const_eq_cube_at_detuning_sqrt_three (y : ℝ) (hy : 0 < y) :
    y * ((√3 - y) ^ 2 + 1) - 8 / (3 * √3) = (y - 2 / √3) ^ 3 := by
  grind

end DriveAndAmplitudeInAResonator
